import Mathlib

/-!
# Potential function of canonical bands

In a crystal with one atom per primitive cell, the Hamiltonian for one spin is H = C + √Δ S (1 − γS)⁻¹ √Δ, where S is the structure matrix and C, Δ and γ are diagonal and depend on the angular momentum l alone. The eigenvalue equation at energy E can be written P(E) u = S u, with the potential function P(E) = (E − C)/(Δ + γ(E − C)) for each l.

For one l, en is the energy E, cen the band centre C, dl the width parameter Δ (an energy), ga the dimensionless distortion parameter γ, and pot the value of the potential function P at en. Here en, cen, dl and ga are taken as positive, and the denominator dl + ga·(en − cen) as nonzero.
-/

open Real

namespace PotentialFunctionOfCanonicalBands

/-- One minus the distortion parameter times the potential function equals the width parameter divided by the denominator of the potential function, Δ + γ(E − C). -/
theorem one_sub_distortion_mul_potential_function (en cen dl ga pot : ℝ) (hen : 0 < en) (hcen : 0 < cen) (hdl : 0 < dl) (hga : 0 < ga)
    (hne : dl + ga * (en - cen) ≠ 0) (epot : pot = (en - cen) / (dl + ga * (en - cen))) :
    1 - ga * pot = dl / (dl + ga * (en - cen)) := by
  subst epot
  field_simp
  ring

/-- The derivative of the potential function with respect to energy, at fixed band centre, width and distortion parameters, is Δ/(Δ + γ(E − C))². -/
theorem deriv_potential_function_wrt_energy (en cen dl ga : ℝ) (hen : 0 < en) (hcen : 0 < cen) (hdl : 0 < dl) (hga : 0 < ga)
    (hne : dl + ga * (en - cen) ≠ 0) (hne1 : (dl + ga * (en - cen)) ^ 2 ≠ 0) :
    deriv (fun en ↦ (en - cen) / (dl + ga * (en - cen))) en = dl / (dl + ga * (en - cen)) ^ 2 := by
  have hder : HasDerivAt (fun en ↦ (en - cen) / (dl + ga * (en - cen))) _ en :=
    ((hasDerivAt_id' _).sub_const cen).fun_div ((((hasDerivAt_id' _).sub_const cen).const_mul ga).const_add dl) hne
  rw [hder.deriv]
  ring

end PotentialFunctionOfCanonicalBands
